import Mathlib

/-!
# Confounding of furnace yields by linked tool routing

Each production lot passes one of two implanters, A1 or A2, and then one of two anneal furnaces, B1 or B2. The number of lots on the route from implanter Ai to furnace Bj is wij (w11, w12, w21, w22), taken as a positive real number. All lots have equal weight, so the mean expected yield of a furnace is the average over its routes weighted by these numbers.

In the additive model, the expected yield on the route Ai → Bj is u0 + ai + bj, where u0 is a common constant, a1 and a2 are the contributions of the implanters, and b1 and b2 those of the furnaces. Without additivity, the expected yield on this route is mij (m11, m12, m21, m22).
-/

open Real

namespace ConfoundingOfFurnaceYieldsByLinked

/-- For additive yields, the difference in mean expected yield between furnaces B1 and B2 is the true furnace effect b1 − b2 plus a bias. The bias is the implanter effect a1 − a2 times the difference between the fractions of A1 lots in B1 and in B2. -/
theorem raw_furnace_difference_eq_true_effect_add_bias (w11 w12 w21 w22 u0 a1 a2 b1 b2 : ℝ) (hw11 : 0 < w11) (hw12 : 0 < w12) (hw21 : 0 < w21)
    (hw22 : 0 < w22) :
    (w11 * (u0 + a1 + b1) + w21 * (u0 + a2 + b1)) / (w11 + w21) - (w12 * (u0 + a1 + b2) + w22 * (u0 + a2 + b2)) / (w12 + w22) = b1 - b2 + (a1 - a2) * (w11 / (w11 + w21) - w12 / (w12 + w22)) := by
  field_simp
  ring

/-- The fraction of B1 lots that come from A1, minus the fraction of B2 lots that come from A1, equals w11 w22 − w12 w21 divided by the product of the two furnace totals. -/
theorem implanter_fraction_difference_eq_cross_product (w11 w12 w21 w22 : ℝ) (hw11 : 0 < w11) (hw12 : 0 < w12) (hw21 : 0 < w21) (hw22 : 0 < w22) :
    w11 / (w11 + w21) - w12 / (w12 + w22) = (w11 * w22 - w12 * w21) / ((w11 + w21) * (w12 + w22)) := by
  field_simp
  ring

/-- The fraction of A1 lots that go to B1, minus the fraction of A2 lots that go to B1, equals w11 w22 − w12 w21 divided by the product of the two implanter totals. -/
theorem furnace_fraction_difference_eq_cross_product (w11 w12 w21 w22 : ℝ) (hw11 : 0 < w11) (hw12 : 0 < w12) (hw21 : 0 < w21) (hw22 : 0 < w22) :
    w11 / (w11 + w12) - w21 / (w21 + w22) = (w11 * w22 - w12 * w21) / ((w11 + w12) * (w21 + w22)) := by
  field_simp
  ring

/-- For arbitrary expected route yields, the difference in mean expected yield between B1 and B2 is the furnace effect averaged over the implanter mix of B1, plus a second term. That term is the implanter effect at B2, m12 − m22, times the difference between the fractions of A1 lots in B1 and in B2. -/
theorem raw_furnace_difference_without_additivity (w11 w12 w21 w22 m11 m12 m21 m22 : ℝ) (hw11 : 0 < w11) (hw12 : 0 < w12) (hw21 : 0 < w21)
    (hw22 : 0 < w22) :
    (w11 * m11 + w21 * m21) / (w11 + w21) - (w12 * m12 + w22 * m22) / (w12 + w22) = (w11 * (m11 - m12) + w21 * (m21 - m22)) / (w11 + w21) + (m12 - m22) * (w11 / (w11 + w21) - w12 / (w12 + w22)) := by
  field_simp
  ring

end ConfoundingOfFurnaceYieldsByLinked
